import Mathlib

/-!
# Sensitivities of the inferred silica temperature in a silicon–silica bond

A silicon wafer and a fused silica wafer, each at its own uniform temperature, are joined flat and unstressed. The bond doesn't slip, deformation is elastic, and the in-plane expansion coefficients are constant and differ. The free mismatch strain, silicon minus silica, is then linear in the later common temperature, and a least-squares line is fitted to strain readings. Here p is the expansion coefficient of silicon, Ta the temperature of the silicon at joining, w the slope of the fitted line (strain per kelvin), m the mean of the strain readings and v the mean of their temperatures. The difference p − w is the inferred expansion coefficient of silica, taken as nonzero. The inferred temperature of the silica at joining is g = v + (m − p (v − Ta)) / (p − w).
-/

open Real

namespace SensitivitiesOfTheInferredSilicaTemperature

/-- The derivative of the inferred silica joining temperature with respect to the slope w of the strain line, with p, Ta, m and v held fixed, is (g − v) / (p − w). -/
theorem deriv_silica_joining_temperature_wrt_slope (p Ta w m v g : ℝ) (hp : 0 < p) (hTa : 0 < Ta) (hne : p - w ≠ 0)
    (eg : g = v + (m - p * (v - Ta)) / (p - w)) :
    deriv (fun w ↦ v + (m - p * (v - Ta)) / (p - w)) w = (g - v) / (p - w) := by
  subst eg
  have hder : HasDerivAt (fun w ↦ v + (m - p * (v - Ta)) / (p - w)) _ w :=
    ((hasDerivAt_const _ (m - p * (v - Ta))).fun_div ((hasDerivAt_id' _).const_sub p) hne).const_add v
  rw [hder.deriv]
  field_simp
  ring

/-- The derivative of the inferred silica joining temperature with respect to the silicon joining temperature Ta, with p, w, m and v held fixed, is the ratio of the silicon expansion coefficient to the inferred silica one, p / (p − w). -/
theorem deriv_silica_joining_temperature_wrt_silicon_temperature (p Ta w m v : ℝ) (hp : 0 < p) (hTa : 0 < Ta) (hne : p - w ≠ 0) :
    deriv (fun Ta ↦ v + (m - p * (v - Ta)) / (p - w)) Ta = p / (p - w) := by
  have hder : HasDerivAt (fun Ta ↦ v + (m - p * (v - Ta)) / (p - w)) _ Ta :=
    (((((hasDerivAt_id' _).const_sub v).const_mul p).const_sub m).div_const (p - w)).const_add v
  rw [hder.deriv]
  ring

/-- The derivative of the inferred silica joining temperature with respect to the silicon expansion coefficient p, with Ta, w, m and v held fixed, is the difference of the two joining temperatures, silicon minus silica, divided by the inferred silica coefficient: (Ta − g) / (p − w). -/
theorem deriv_silica_joining_temperature_wrt_silicon_coefficient (p Ta w m v g : ℝ) (hp : 0 < p) (hTa : 0 < Ta) (hne : p - w ≠ 0)
    (eg : g = v + (m - p * (v - Ta)) / (p - w)) :
    deriv (fun p ↦ v + (m - p * (v - Ta)) / (p - w)) p = (Ta - g) / (p - w) := by
  subst eg
  have hder : HasDerivAt (fun p ↦ v + (m - p * (v - Ta)) / (p - w)) _ p :=
    ((((hasDerivAt_id' _).mul_const (v - Ta)).const_sub m).fun_div ((hasDerivAt_id' _).sub_const w) hne).const_add v
  rw [hder.deriv]
  field_simp
  ring

end SensitivitiesOfTheInferredSilicaTemperature
